import Mathlib

/-!
# Ridge regression and least squares: mean squared error along one eigenvector

A linear model with an intercept has a fixed matrix X of centred, linearly independent columns. Its noise has mean zero and covariance sig²·I, so sig is the standard deviation of the noise. The ridge estimate of the coefficient vector minimises the sum of squared residuals plus k times the squared length of the coefficient vector, with a penalty k fixed independently of the noise; k = 0 is least squares. L is an eigenvalue of XᵀX, and a is the component of the true coefficient vector along a unit eigenvector belonging to L. Along this eigenvector, the mean squared error of the estimate is (sig²·L + k²·a²)/(L + k)² for ridge and sig²/L for least squares. Both expressions are taken as given. L, k, a and sig are positive.
-/

open Real

namespace RidgeRegressionAndLeastSquaresMean

/-- Along the eigenvector, the mean squared error of least squares minus that of ridge equals k·(L·(2·sig² − k·a²) + k·sig²) / (L·(L + k)²). -/
theorem least_squares_error_sub_ridge_error_along_eigenvector (L k a sig : ℝ) (hL : 0 < L) (hk : 0 < k) (ha : 0 < a) (hsig : 0 < sig) :
    sig ^ 2 / L - (sig ^ 2 * L + k ^ 2 * a ^ 2) / (L + k) ^ 2 = k * (L * (2 * sig ^ 2 - k * a ^ 2) + k * sig ^ 2) / (L * (L + k) ^ 2) := by
  field_simp
  ring

/-- The derivative of the ridge mean squared error along the eigenvector with respect to the penalty k is 2·L·(k·a² − sig²)/(L + k)³. -/
theorem deriv_ridge_error_along_eigenvector (L k a sig : ℝ) (hL : 0 < L) (hk : 0 < k) (ha : 0 < a) (hsig : 0 < sig) :
    deriv (fun k ↦ (sig ^ 2 * L + k ^ 2 * a ^ 2) / (L + k) ^ 2) k = 2 * L * (k * a ^ 2 - sig ^ 2) / (L + k) ^ 3 := by
  have hder : HasDerivAt (fun k ↦ (sig ^ 2 * L + k ^ 2 * a ^ 2) / (L + k) ^ 2) _ k :=
    ((((hasDerivAt_id' _).fun_pow 2).mul_const (a ^ 2)).const_add (sig ^ 2 * L)).fun_div (((hasDerivAt_id' _).const_add L).fun_pow 2) (by positivity)
  rw [hder.deriv]
  field_simp
  ring

end RidgeRegressionAndLeastSquaresMean
